import Mathlib

/-!
# Track radius of a fast ion in a Gaussian thermal spike

A fast Xe ion heats a nitride film around its straight path. The temperature rise θ at distance r from the path is Gaussian, with initial width a and squared width w, which grows from a². Heat is conserved, and the material transforms wherever θ reaches a fixed value Δ, without latent heat. Then θ/Δ = s·(a²/w)·exp(−r²/w), where s = S/S₀ is the electronic energy loss per unit length S divided by its track threshold S₀. While w ≤ s·a², the edge of the hot region, where θ = Δ, has squared radius yf = w·ln(s·a²/w). The track consists of all points that ever reach Δ. Its squared radius is a²·ln s for 1 ≤ s ≤ e and a²·s/e for s ≥ e. In the theorems, log is the natural logarithm and exp 1 is e.
-/

open Real

namespace TrackRadiusOfAFastIon

/-- At a fixed distance r > 0 from the ion path, the derivative of ln(θ/Δ) with respect to the squared width w is (r² − w)/w². -/
theorem deriv_log_temperature_rise_wrt_squared_width (a w s r : ℝ) (ha : 0 < a) (hw : 0 < w) (hs : 0 < s) (hr : 0 < r) :
    deriv (fun w ↦ log (s * a ^ 2 / w * exp ((-r ^ 2) / w))) w = (r ^ 2 - w) / w ^ 2 := by
  have hder : HasDerivAt (fun w ↦ log (s * a ^ 2 / w * exp ((-r ^ 2) / w))) _ w :=
    (((hasDerivAt_const _ (s * a ^ 2)).fun_div (hasDerivAt_id' _) (by positivity)).fun_mul ((hasDerivAt_const _ (-r ^ 2)).fun_div (hasDerivAt_id' _) (by positivity)).exp).log (by positivity)
  rw [hder.deriv]
  field_simp
  ring

/-- The expression yf = w·ln(s·a²/w) for the squared radius of the hot region's edge satisfies d(yf)/dw = yf/w − 1. -/
theorem deriv_squared_edge_radius_wrt_squared_width (a w s yf : ℝ) (ha : 0 < a) (hw : 0 < w) (hs : 0 < s)
    (eyf : yf = w * log (s * a ^ 2 / w)) :
    deriv (fun w ↦ w * log (s * a ^ 2 / w)) w = yf / w - 1 := by
  subst eyf
  have hder : HasDerivAt (fun w ↦ w * log (s * a ^ 2 / w)) _ w :=
    (hasDerivAt_id' _).fun_mul (((hasDerivAt_const _ (s * a ^ 2)).fun_div (hasDerivAt_id' _) (by positivity)).log (by positivity))
  rw [hder.deriv]
  field_simp
  ring

/-- At s = e, the logarithmic law a²·ln s for the squared track radius has slope a²/e with respect to the reduced energy loss s. -/
theorem slope_of_logarithmic_track_law_at_regime_boundary (a : ℝ) (ha : 0 < a) :
    deriv (fun s ↦ a ^ 2 * log s) (exp 1) = a ^ 2 / exp 1 := by
  have hder : HasDerivAt (fun s ↦ a ^ 2 * log s) _ (exp 1) :=
    ((hasDerivAt_id' _).log (by positivity)).const_mul (a ^ 2)
  rw [hder.deriv]
  ring

end TrackRadiusOfAFastIon
